import Mathlib

/-!
# BCS pairing: derivatives for the gap equation and the single-level gap ratio

Pairs of time-reversed fermion states interact through a BCS attraction g > 0, with ħ = k_B = 1 and fixed chemical potential. At a static saddle point with pairing field Δ, the free energy relative to Δ = 0 is

F = |Δ|²/g − 2T Σₖ ln[cosh(Eₖ/2T)/cosh(ξₖ/2T)], where Eₖ = √(ξₖ² + |Δ|²).

Stationarity in |Δ|² gives the gap equation 1/g = Σₖ tanh(Eₖ/2T)/(2Eₖ). In the first theorem, xi is one level energy ξₖ measured from the chemical potential, t is the temperature T, and u is |Δ|².

For a single, highly degenerate level at energy ε > 0, the ratio of the zero-temperature gap parameter Δ₀ to the critical temperature T_c is 2y/sinh y. Here y = ε/(2T_c) is the variable of the second theorem.
-/

open Real

namespace BcsPairingDerivativesForTheGap

/-- For positive xi, t and u, with quasiparticle energy E = √(xi² + u), the derivative of 2t ln cosh(E/(2t)) with respect to u = |Δ|² is tanh(E/(2t))/(2E), one level's term in the gap equation. -/
theorem deriv_log_cosh_term_eq_gap_equation_summand (xi t u : ℝ) (hxi : 0 < xi) (ht : 0 < t) (hu : 0 < u) :
    deriv (fun u ↦ 2 * t * log (cosh (√(xi ^ 2 + u) / (2 * t)))) u = tanh (√(xi ^ 2 + u) / (2 * t)) / (2 * √(xi ^ 2 + u)) := by
  have hder : HasDerivAt (fun u ↦ 2 * t * log (cosh (√(xi ^ 2 + u) / (2 * t)))) _ u :=
    (((((hasDerivAt_id' _).const_add (xi ^ 2)).sqrt (by positivity)).div_const (2 * t)).cosh.log (by positivity)).const_mul (2 * t)
  rw [hder.deriv]
  rw [Real.tanh_eq_sinh_div_cosh]
  field_simp

/-- For y > 0, the derivative of the single-level gap ratio 2y/sinh y with respect to the scaled level position y is −2 cosh y · (y − tanh y)/sinh² y. -/
theorem deriv_single_level_gap_ratio (y : ℝ) (hy : 0 < y) :
    deriv (fun y ↦ 2 * y / sinh y) y = (-2) * cosh y * (y - tanh y) / (sinh y) ^ 2 := by
  have hder : HasDerivAt (fun y ↦ 2 * y / sinh y) _ y :=
    ((hasDerivAt_id' _).const_mul 2).fun_div (hasDerivAt_id' _).sinh (by positivity)
  rw [hder.deriv]
  simp only [Real.sinh_eq, Real.cosh_eq, Real.tanh_eq_sinh_div_cosh]
  field_simp
  ring

end BcsPairingDerivativesForTheGap
